import Mathlib

/-!
# Screening and the exchange gradient coefficient of the electron gas

Spin-unpolarised jellium with density n₀[1+η cos(q·r)] interacts through e^(−λr)/r, treated to first order (atomic units). The exchange kernel is −(π/k_F²)(a+bQ²); the gradient coefficient is μ = 8b/9. Here kfs = k_F (Fermi wave number), Qs = Q = q/k_F, Lm = Λ = λ/k_F, et = η, Lg = ln(1+4/Λ²).

At fixed Λ, with k_F = 1, the exchange response is [A−(Q²/4)∂A/∂E+(Q²/12)∂²B/∂E²]/(2π³) through order Q², where A, B are angular integrals and E = k²/2. At k = 1, Aone = ∂A/∂E and Btwo = ∂²B/∂E²; aloc = a; bT is b's small-Q limit. Their closed forms are assumed.

For two nearby wave vectors at the Fermi surface, d2 and P are their squared normal and tangential separations, x their direction cosine along q. Kf is the interaction times their squared separation along q, averaged over tangential directions and divided by 4π; Krem is its remainder.
-/

open Real

namespace ScreeningAndTheExchangeGradientCoefficient

/-- For Λ > 0 and the given closed forms of a, ∂A/∂E and ∂²B/∂E², the combination a/6 + (∂A/∂E)/8 − (∂²B/∂E²)/24 equals the Taylor coefficient bT = (9Λ⁴ + 54Λ² + 56)/[36(4 + Λ²)²] − (Λ²/16) ln(1 + 4/Λ²). -/
theorem taylor_coefficient_at_fixed_screening (Lm Lg Aone Btwo aloc bT : ℝ) (hLm : 0 < Lm) (eLg : Lg = log (1 + 4 / Lm ^ 2))
    (eAone : Aone = 2 * Lm ^ 2 / (4 + Lm ^ 2) - Lm ^ 2 * Lg / 2)
    (eBtwo : Btwo = (4 * Lm ^ 4 + 20 * Lm ^ 2 + 80 / 3) / (4 + Lm ^ 2) ^ 2 - Lm ^ 2 * Lg)
    (ealoc : aloc = 1 - Lm ^ 2 * Lg / 4)
    (ebT : bT = (9 * Lm ^ 4 + 54 * Lm ^ 2 + 56) / (36 * (4 + Lm ^ 2) ^ 2) - Lm ^ 2 * Lg / 16) :
    aloc / 6 + Aone / 8 - Btwo / 24 = bT := by
  subst ebT ealoc eBtwo eAone eLg
  field_simp
  ring

/-- For positive Λ, P, d2 and x, subtracting from Kf = [x²·d2 + (1 − x²)P/2]/(P + d2 + Λ²) its Taylor terms of orders zero and one in d2 about d2 = 0 leaves Krem = (d2)²[(1 − x²)P/2 − x²(P + Λ²)]/[(P + Λ²)²(P + Λ² + d2)]. -/
theorem averaged_interaction_remainder_after_two_taylor_terms (Lm P d2 x Kf Krem : ℝ) (hLm : 0 < Lm) (hP : 0 < P) (hd2 : 0 < d2) (hx : 0 < x)
    (hne : P + 0 + Lm ^ 2 ≠ 0)
    (eKf : Kf = (x ^ 2 * d2 + (1 - x ^ 2) * P / 2) / (P + d2 + Lm ^ 2))
    (eKrem : Krem = d2 ^ 2 * ((1 - x ^ 2) * P / 2 - x ^ 2 * (P + Lm ^ 2)) / ((P + Lm ^ 2) ^ 2 * (P + Lm ^ 2 + d2))) :
    Kf - (x ^ 2 * 0 + (1 - x ^ 2) * P / 2) / (P + 0 + Lm ^ 2) - d2 * deriv (fun d2 ↦ (x ^ 2 * d2 + (1 - x ^ 2) * P / 2) / (P + d2 + Lm ^ 2)) 0 = Krem := by
  subst eKrem eKf
  have hder : HasDerivAt (fun d2 ↦ (x ^ 2 * d2 + (1 - x ^ 2) * P / 2) / (P + d2 + Lm ^ 2)) _ 0 :=
    (((hasDerivAt_id' _).const_mul (x ^ 2)).add_const ((1 - x ^ 2) * P / 2)).fun_div (((hasDerivAt_id' _).const_add P).add_const (Lm ^ 2)) (by positivity)
  rw [hder.deriv]
  field_simp
  ring

/-- Inserting the first screening correction δμ = −2πΛ/(27Q) in place of μ in the gradient energy per electron, −3μk_Fη²Q²/(32π), gives the energy change k_Fη²QΛ/144. -/
theorem gradient_energy_change_from_linear_screening_correction (Lm Qs kfs et : ℝ) (hLm : 0 < Lm) (hQs : 0 < Qs) (hkfs : 0 < kfs) (het : 0 < et) :
    (-3) * ((-2) * π * Lm / (27 * Qs)) * kfs * et ^ 2 * Qs ^ 2 / (32 * π) = kfs * et ^ 2 * Qs * Lm / 144 := by
  field_simp
  ring

end ScreeningAndTheExchangeGradientCoefficient
